import Mathlib

/-!
# Two-electron ion in an exponential orbital: stationary energy and the cost of an extra Hartree term

Two nonrelativistic electrons in a singlet, as in H⁻, are in the field of a fixed point nucleus of charge Zn > 0; hartree atomic units are used. Both occupy the trial orbital √(z³/π)·exp(−z·r), with exponent z > 0 and distance r from the nucleus. The kinetic energy is taken as z², the nuclear attraction as −2·Zn·z and the electron repulsion as kap·z, with coefficient kap > 0. The trial energy is then z² − (2·Zn − kap)·z. The exponent Zn − kap/2 describes an orbital when Zn > kap/2.

In Kohn–Sham theory with the strictly-correlated-electrons (SCE) functional, kap·z is the SCE energy, which stands for the whole repulsion. Also keeping the Hartree energy (5/4)·z counts the repulsion twice and replaces kap by kap + 5/4.
-/

open Real

namespace TwoElectronIonInAnExponential

/-- The derivative of the trial energy z² − (2·Zn − kap)·z with respect to the orbital exponent z vanishes at z = Zn − kap/2. -/
theorem trial_energy_stationary_exponent (Zn kap : ℝ) (hZn : 0 < Zn) (hkap : 0 < kap) :
    deriv (fun z ↦ z ^ 2 - (2 * Zn - kap) * z) (Zn - kap / 2) = 0 := by
  have hder : HasDerivAt (fun z ↦ z ^ 2 - (2 * Zn - kap) * z) _ (Zn - kap / 2) :=
    ((hasDerivAt_id' _).fun_pow 2).fun_sub ((hasDerivAt_id' _).const_mul (2 * Zn - kap))
  rw [hder.deriv]
  ring

/-- At the exponent z = Zn − kap/2, the trial energy equals −(Zn − kap/2)². -/
theorem trial_energy_at_stationary_exponent (Zn kap : ℝ) (hZn : 0 < Zn) (hkap : 0 < kap) :
    (Zn - kap / 2) ^ 2 - (2 * Zn - kap) * (Zn - kap / 2) = -(Zn - kap / 2) ^ 2 := by
  ring

/-- The stationary energy with the extra Hartree term, −(Zn − (kap + 5/4)/2)², minus the stationary energy without it, −(Zn − kap/2)², equals (5/4)·(Zn − kap/2) − 25/64. -/
theorem stationary_energy_shift_from_extra_hartree_term (Zn kap : ℝ) (hZn : 0 < Zn) (hkap : 0 < kap) :
    (Zn - kap / 2) ^ 2 - (Zn - (kap + 5 / 4) / 2) ^ 2 = 5 / 4 * (Zn - kap / 2) - 25 / 64 := by
  ring

end TwoElectronIonInAnExponential
